import Mathlib

/-!
# Energies of a capacitive storage node

A storage node holds one bit as charge on a voltage-independent capacitance C between the node and a counter-electrode, the plate. The two nominal node levels are 0 and the supply voltage Vd, both against ground, and p is the plate potential against ground. During writing, an ideal source holds the voltage Vs against the plate, and v is the node voltage against the plate. The thermal energy th is Boltzmann's constant times the absolute temperature, and q is the elementary charge. For whole-number charge counting, the plate is at Vd/2 and the node is neutral at the midpoint between the levels, so that the nominal levels correspond to plus and minus C·Vd/(2q) elementary charges.
-/

open Real

namespace EnergiesOfACapacitiveStorageNode

/-- The energy of capacitor and source together, C·v²/2 − C·v·Vs, equals the quadratic energy C·(v − Vs)²/2 of the deviation from the source voltage, minus the term C·Vs²/2, which does not depend on v. -/
theorem capacitor_source_energy_eq_completed_square (v Vs C : ℝ) (hC : 0 < C) :
    C * v ^ 2 / 2 - C * v * Vs = C * (v - Vs) ^ 2 / 2 - C * Vs ^ 2 / 2 := by
  ring

/-- The mean of the capacitor energies at the two nominal levels equals C·Vd²/8 plus a term quadratic in the distance of the plate potential from half the supply voltage. -/
theorem mean_stored_energy_eq_half_supply_energy_add_offset (p C Vd : ℝ) (hC : 0 < C) (hVd : 0 < Vd) :
    (C * (Vd - p) ^ 2 / 2 + C * p ^ 2 / 2) / 2 = C * Vd ^ 2 / 8 + C * (p - Vd / 2) ^ 2 / 2 := by
  ring

/-- The energy of a single elementary charge on the capacitance, in units of the thermal energy, times the square of the nominal number of charges equals C·Vd²/(8·th). This is the energy stored at either nominal level with the plate at half supply, in units of the thermal energy. -/
theorem charge_number_exponent_eq_stored_energy_over_thermal_energy (C th Vd q : ℝ) (hC : 0 < C) (hth : 0 < th) (hVd : 0 < Vd) (hq : 0 < q) :
    q ^ 2 / (2 * C * th) * (C * Vd / (2 * q)) ^ 2 = C * Vd ^ 2 / (8 * th) := by
  field_simp
  ring

end EnergiesOfACapacitiveStorageNode
